import Mathlib

/-!
# Steady state and settling of a continuously fed Al-Cu evaporation source

A well-mixed molten Al-Cu pool evaporates while wire feeds it at a constant F atoms per second. No vapour returns, and the heater keeps the pool's atom number N constant. The atomic fractions of copper are f in the wire (constant, 0 < f < 1), x in the pool and y in the vapour. Copper's constant relative volatility Z > 0 gives the vapour law y = Zx/(1+(Z−1)x). D abbreviates f+Z(1−f). The copper balance is dx/dt = (F/N)(f−y). Each aluminium atom escapes at the rate k = F/(N(1+(Z−1)x)), each copper atom at Zk. The deviation δ = x−f/D from the steady pool fraction f/D obeys dδ/dt = −δ/(τ(1+κδ)), with settling time τ = NZ/(FD²) and κ = D(Z−1)/Z. The theorems are algebra and calculus steps of this model.
-/

open Real

namespace SteadyStateAndSettlingOfA

/-- The copper fraction of the wire minus that of the vapour, f − y, equals (f − Dx)/(1 + (Z − 1)x). -/
theorem wire_minus_vapour_fraction (x f Z D y : ℝ) (hx : 0 < x) (hf : 0 < f) (hZ : 0 < Z) (hne : 1 + (Z - 1) * x ≠ 0)
    (eD : D = f + Z * (1 - f)) (ey : y = Z * x / (1 + (Z - 1) * x)) :
    f - y = (f - D * x) / (1 + (Z - 1) * x) := by
  subst ey eD
  grind

/-- At the pool fraction x = f/D, the vapour has the same copper fraction f as the wire. -/
theorem vapour_matches_wire_at_steady_pool_fraction (f Z D : ℝ) (hf : 0 < f) (hZ : 0 < Z) (hne : 1 + (Z - 1) * (f / D) ≠ 0) (hne1 : D ≠ 0)
    (eD : D = f + Z * (1 - f)) :
    Z * (f / D) / (1 + (Z - 1) * (f / D)) = f := by
  subst eD
  grind

/-- At the steady pool fraction f/D, the ratio of copper to aluminium atoms in the pool is f/(Z(1 − f)), the ratio in the wire divided by Z. -/
theorem steady_pool_copper_to_aluminium_ratio (f Z D : ℝ) (hf : 0 < f) (hZ : 0 < Z) (hne : 1 - f / D ≠ 0) (hne1 : D ≠ 0)
    (hne2 : Z * (1 - f) ≠ 0) (eD : D = f + Z * (1 - f)) :
    f / D / (1 - f / D) = f / (Z * (1 - f)) := by
  subst eD
  grind

/-- The derivative of the vapour fraction y with respect to the pool fraction x, taken at x = f/D, is D²/Z. -/
theorem vapour_law_slope_at_steady_pool_fraction (f Z D : ℝ) (hf : 0 < f) (hZ : 0 < Z) (hne : 1 + (Z - 1) * (f / D) ≠ 0) (hne1 : D ≠ 0)
    (eD : D = f + Z * (1 - f)) :
    deriv (fun x ↦ Z * x / (1 + (Z - 1) * x)) (f / D) = D ^ 2 / Z := by
  subst eD
  have hder : HasDerivAt (fun x ↦ Z * x / (1 + (Z - 1) * x)) _ (f / (f + Z * (1 - f))) :=
    ((hasDerivAt_id' _).const_mul Z).fun_div (((hasDerivAt_id' _).const_mul (Z - 1)).const_add 1) (by positivity)
  rw [hder.deriv]
  grind

/-- For a pool that starts at the wire composition, the product of κ = D(Z − 1)/Z and the initial deviation f − f/D equals f(1 − f)(Z − 1)²/Z. -/
theorem kappa_times_initial_deviation_for_melted_wire (f Z D : ℝ) (hf : 0 < f) (hZ : 0 < Z) (hne : D ≠ 0) (eD : D = f + Z * (1 - f)) :
    D * (Z - 1) / Z * (f - f / D) = f * (1 - f) * (Z - 1) ^ 2 / Z := by
  subst eD
  field_simp
  ring

/-- The expression D(1 + (Z − 1)f)/Z, which is the escape rate k at the steady state divided by k at the wire composition x = f, equals 1 + f(1 − f)(Z − 1)²/Z. -/
theorem steady_to_initial_escape_rate_ratio_for_melted_wire (f Z D : ℝ) (hf : 0 < f) (hZ : 0 < Z) (eD : D = f + Z * (1 - f)) :
    D * (1 + (Z - 1) * f) / Z = 1 + f * (1 - f) * (Z - 1) ^ 2 / Z := by
  subst eD
  field_simp
  ring

/-- With m = f(1 − Z)/D, one has m + f(1 − m) = f/D. For Z < 1, this says that a melt with a share m of its atoms from pure copper and the rest from wire has the steady pool fraction. -/
theorem copper_addition_gives_steady_pool_fraction (f Z D : ℝ) (hf : 0 < f) (hZ : 0 < Z) (hne : D ≠ 0) (eD : D = f + Z * (1 - f)) :
    f * (1 - Z) / D + f * (1 - f * (1 - Z) / D) = f / D := by
  subst eD
  field_simp
  ring

end SteadyStateAndSettlingOfA
